import Mathlib

/-!
# Steady generation rate and filling transient of a silicon–oxide interface trap

An independent trap at a silicon–oxide interface is either empty or holds one electron. It emits electrons at the thermal rate en and holes at the thermal rate ep. Its capture coefficients for electrons and holes are cn and cp, and nn and pp are the volume densities of electrons and holes at the interface. The probability f that the trap holds an electron is taken to obey the rate equation

df/du = (cn·nn + ep)(1 − f) − (en + cp·pp)f,

where u is time. Its steady value is f = (cn·nn + ep)/(cn·nn + ep + en + cp·pp). The net electron emission rate is en·f − cn·nn(1 − f) = (en + cn·nn)f − cn·nn. At full depletion (nn = pp = 0), beginning at u = 0, the rate equation becomes df/du = ep − (en + ep)f. All variables in the theorems are positive.
-/

open Real

namespace SteadyGenerationRateAndFillingTransient

/-- With the steady occupancy inserted, the net electron emission rate of a trap equals the Shockley–Read–Hall rate (en·ep − cn·cp·nn·pp)/(en + ep + cn·nn + cp·pp). -/
theorem steady_net_electron_emission_eq_shockley_read_hall_rate (en ep cn cp nn pp : ℝ) (hen : 0 < en) (hep : 0 < ep) (hcn : 0 < cn) (hcp : 0 < cp)
    (hnn : 0 < nn) (hpp : 0 < pp) :
    (en + cn * nn) * (cn * nn + ep) / (cn * nn + ep + en + cp * pp) - cn * nn = (en * ep - cn * cp * nn * pp) / (en + ep + cn * nn + cp * pp) := by
  field_simp
  ring

/-- The occupancy f(u) = ep/(en + ep)·(1 − exp(−(en + ep)u)) of an initially empty trap satisfies the rate equation at full depletion, df/du = ep − (en + ep)f, at every time u > 0. -/
theorem occupancy_transient_solves_depleted_rate_equation (u en ep : ℝ) (hu : 0 < u) (hen : 0 < en) (hep : 0 < ep) :
    deriv (fun u ↦ ep / (en + ep) * (1 - exp ((-(en + ep)) * u))) u = ep - (en + ep) * ep / (en + ep) * (1 - exp ((-(en + ep)) * u)) := by
  have hder : HasDerivAt (fun u ↦ ep / (en + ep) * (1 - exp ((-(en + ep)) * u))) _ u :=
    (((hasDerivAt_id' _).const_mul (-(en + ep))).exp.const_sub 1).const_mul (ep / (en + ep))
  rw [hder.deriv]
  field_simp
  ring

end SteadyGenerationRateAndFillingTransient
